import Mathlib

/-!
# Roughness of a linearly smoothed etched surface: noise strength, spectrum and window scales

An initially flat etched surface has height h above its mean plane, obeying ∂h/∂t = ns·∇²h − Ks·∇⁴h + η, with constant coefficients ns and Ks > 0, and zero-mean noise η of correlator 2·Ds·δ²(x−x′)·δ(t−t′). Etching at mean rate Rs consists of independent Poisson events, each removing volume vs; As is an area and ts the elapsed time.

A mode of angular wavenumber k relaxes at rate rs = ns·k² + Ks·k⁴ and has the roughness spectrum S = Ds·(1 − exp(−2·rs·ts))/rs. With ℓ = √(Ks/|ns|) and τ = Ks/ns², the scaled wavenumber is q = k·ℓ and the scaled time is th = ts/τ.

A window of size Ls keeps wavenumbers above kL = 2π/Ls. For ns > 0 and unlimited resolution, its saturated squared width is (Ds/(4π·ns))·ln(1 + 1/(kL·ℓ)²). Its saturation time is 1/(2·rs) evaluated at kL.
-/

open Real

namespace RoughnessOfALinearlySmoothedEtched

/-- The squared depth per event, (vs/As)², times the variance Rs·As·ts/vs of the number of events equals the white-noise depth variance 2·Ds·ts/As with Ds = vs·Rs/2. -/
theorem poisson_depth_variance_eq_white_noise_variance (ts vs Rs As : ℝ) (hts : 0 < ts) (hvs : 0 < vs) (hRs : 0 < Rs) (hAs : 0 < As) :
    (vs / As) ^ 2 * (Rs * As * ts / vs) = 2 * (vs * Rs / 2) * ts / As := by
  field_simp

/-- For a mode with positive relaxation rate rs, the derivative of the spectrum S with respect to the time ts equals the noise input 2·Ds minus the smoothing loss 2·rs·S. -/
theorem spectrum_time_derivative_eq_feed_minus_drain (Ds ts rs : ℝ) (hDs : 0 < Ds) (hts : 0 < ts) (hrs : 0 < rs) :
    deriv (fun ts ↦ Ds * (1 - exp ((-2) * rs * ts)) / rs) ts = 2 * Ds - 2 * rs * Ds * (1 - exp ((-2) * rs * ts)) / rs := by
  have hder : HasDerivAt (fun ts ↦ Ds * (1 - exp ((-2) * rs * ts)) / rs) _ ts :=
    ((((hasDerivAt_id' _).const_mul ((-2) * rs)).exp.const_sub 1).const_mul Ds).div_const rs
  rw [hder.deriv]
  field_simp
  ring

/-- The leading small-window term of the saturated squared width, Ds/(4π·ns) divided by (kL·ℓ)², equals Ds·Ls²/(16π³·Ks), which does not contain ns. -/
theorem small_window_squared_width_leading_term (Ds ns Ks Ls : ℝ) (hDs : 0 < Ds) (hns : 0 < ns) (hKs : 0 < Ks) (hLs : 0 < Ls) :
    Ds / (4 * π * ns) / ((2 * π / Ls) ^ 2 * Ks / ns) = Ds * Ls ^ 2 / (16 * π ^ 3 * Ks) := by
  field_simp
  ring

/-- With only the term ns·kL² kept in the relaxation rate, as for large windows, the saturation time 1/(2·ns·kL²) equals Ls²/(8π²·ns). -/
theorem saturation_time_with_curvature_term_only (ns Ls : ℝ) (hns : 0 < ns) (hLs : 0 < Ls) :
    1 / (2 * ns * (2 * π / Ls) ^ 2) = Ls ^ 2 / (8 * π ^ 2 * ns) := by
  field_simp
  ring

/-- With only the term Ks·kL⁴ kept in the relaxation rate, as for small windows, the saturation time 1/(2·Ks·kL⁴) equals Ls⁴/(32π⁴·Ks). -/
theorem saturation_time_with_surface_transport_only (Ks Ls : ℝ) (hKs : 0 < Ks) (hLs : 0 < Ls) :
    1 / (2 * Ks * (2 * π / Ls) ^ 4) = Ls ^ 4 / (32 * π ^ 4 * Ks) := by
  field_simp
  ring

/-- The scaled spectrum for negative ns, S/(Ds·τ) = (1 − exp(−2·th·(q⁴ − q²)))/(q⁴ − q²), takes the value 4·(exp(th/2) − 1) at q = √(1/2). -/
theorem unstable_scaled_spectrum_at_q_squared_half (th : ℝ) (hth : 0 < th) (hne : (√(1 / 2)) ^ 4 - (√(1 / 2)) ^ 2 ≠ 0) :
    (1 - exp ((-2) * th * ((√(1 / 2)) ^ 4 - (√(1 / 2)) ^ 2))) / ((√(1 / 2)) ^ 4 - (√(1 / 2)) ^ 2) = 4 * (exp (th / 2) - 1) := by
  field_simp
  rw [Real.sq_sqrt (by positivity)]
  ring

end RoughnessOfALinearlySmoothedEtched
